import Mathlib

/-!
# Growth and removal of a micromasked silicon needle in time-multiplexed etching

A particle on the floor of a time-multiplexed silicon etch shields a disc of radius ra, and a needle is left standing beneath it. Per cycle (one passivation step and one etch step), the floor sinks by pp and the needle's wall recedes horizontally by the net distance uu. Both removals are treated as continuous and uniform. While the particle is in place, x is the height above the momentary floor and rad the needle's radius at that height. The particle comes off when its contact has shrunk to a point, at the needle height ra·pp/uu. After that, the vertical flux is assumed to lower every exposed surface by pp per cycle, while the horizontal recession continues. For this stage, cyc is the number of cycles since release and y the distance from the needle's axis. Depths are counted downwards from the original contact plane.
-/

open Real

namespace GrowthAndRemovalOfAMicromasked

/-- For a needle with the circular cross-section π(ra − uu·x/pp)² at height x, pp times the derivative of this area with respect to x equals minus the circumference 2π·rad times uu. -/
theorem conical_profile_satisfies_area_balance (ra uu pp x rad : ℝ) (hra : 0 < ra) (huu : 0 < uu) (hpp : 0 < pp) (hx : 0 < x)
    (erad : rad = ra - uu * x / pp) :
    pp * deriv (fun x ↦ π * (ra - uu * x / pp) ^ 2) x = (-2) * π * uu * rad := by
  subst erad
  have hder : HasDerivAt (fun x ↦ π * (ra - uu * x / pp) ^ 2) _ x :=
    (((((hasDerivAt_id' _).const_mul uu).div_const pp).const_sub ra).fun_pow 2).const_mul π
  rw [hder.deriv]
  grind

/-- The flank depth pp·y/uu + 2·pp·cyc satisfies the equation for the surface after release: its derivative with respect to cyc equals pp plus uu times its derivative with respect to y. -/
theorem flank_depth_satisfies_recession_equation (uu pp y cyc : ℝ) (huu : 0 < uu) (hpp : 0 < pp) (hy : 0 < y) (hcyc : 0 < cyc) :
    deriv (fun cyc ↦ pp * y / uu + 2 * pp * cyc) cyc = pp + uu * deriv (fun y ↦ pp * y / uu + 2 * pp * cyc) y := by
  have hder1 : HasDerivAt (fun cyc ↦ pp * y / uu + 2 * pp * cyc) _ cyc :=
    ((hasDerivAt_id' _).const_mul (2 * pp)).const_add (pp * y / uu)
  have hder2 : HasDerivAt (fun y ↦ pp * y / uu + 2 * pp * cyc) _ y :=
    (((hasDerivAt_id' _).const_mul pp).div_const uu).add_const (2 * pp * cyc)
  rw [hder1.deriv, hder2.deriv]
  field_simp
  ring

/-- The floor depth ra·pp/uu + pp·cyc minus the depth of the tip, which is the flank depth at y = 0, equals ra·pp/uu − pp·cyc. This difference is the height of the needle cyc cycles after release. -/
theorem needle_height_after_release (ra uu pp cyc : ℝ) (hra : 0 < ra) (huu : 0 < uu) (hpp : 0 < pp) (hcyc : 0 < cyc) :
    ra * pp / uu + pp * cyc - (pp * 0 / uu + 2 * pp * cyc) = ra * pp / uu - pp * cyc := by
  ring

end GrowthAndRemovalOfAMicromasked
